import Mathlib

/-!
# Specific on-resistance of a drift region with high-permittivity pillars

A drift region of length Ls alternates depleted n-type mesas (width wa, permittivity es) with charge-free insulating pillars (width wb, permittivity ei). It blocks voltage Vs between planar electrodes at y = 0 and y = Ls, the mesa field not exceeding the critical field Es. The period-averaged space-charge density is rr, the width-weighted mean permittivity ee, the constant electron mobility mob; k is the wavenumber of a sine mode in y of the potential. The specific on-resistance is Ls/(mob·rr), with unit R₀ = Vs²/(mob·ee·Es³); z = Es·Ls/Vs is the reduced length. A design is field-limited when its peak mesa field equals Es; in the fine-pitch limit this means rr = 2·ee·(Es·Ls − Vs)/Ls². For finite equal widths wa = wb ≪ Vs/Es, rl is the field-limited resistance divided by R₀, and lam = (4G/π²)·(ei/es)·wa·Es/Vs, with G Catalan's constant.
-/

open Real

namespace SpecificOnResistanceOfADrift

/-- With x measured from the mesa centre, the mode profiles 1 − A·cosh(kx) in the mesa and B·cosh(k((wa + wb)/2 − x)) in the pillar agree at the wall x = wa/2. Here A = ei·sinh(k·wb/2)/D, B = es·sinh(k·wa/2)/D and D = ei·sinh(k·wb/2)·cosh(k·wa/2) + es·sinh(k·wa/2)·cosh(k·wb/2). -/
theorem potential_mode_continuous_at_side_wall (k wa wb es ei : ℝ) (hk : 0 < k) (hwa : 0 < wa) (hwb : 0 < wb) (hes : 0 < es)
    (hei : 0 < ei) :
    1 - ei * sinh (k * wb / 2) / (ei * sinh (k * wb / 2) * cosh (k * wa / 2) + es * sinh (k * wa / 2) * cosh (k * wb / 2)) * cosh (k * (wa / 2)) = es * sinh (k * wa / 2) / (ei * sinh (k * wb / 2) * cosh (k * wa / 2) + es * sinh (k * wa / 2) * cosh (k * wb / 2)) * cosh (k * ((wa + wb) / 2 - wa / 2)) := by
  field_simp
  ring

/-- The fine-pitch potential Vs·y/Ls + rr·y·(Ls − y)/(2·ee) has the y-derivative Vs/Ls + (rr/ee)·(Ls/2 − y). -/
theorem fine_pitch_vertical_field_is_linear (y Ls rr Vs ee : ℝ) (hy : 0 < y) (hLs : 0 < Ls) (hrr : 0 < rr) (hVs : 0 < Vs)
    (hee : 0 < ee) :
    deriv (fun y ↦ Vs * y / Ls + rr * y * (Ls - y) / (2 * ee)) y = Vs / Ls + rr / ee * (Ls / 2 - y) := by
  have hder : HasDerivAt (fun y ↦ Vs * y / Ls + rr * y * (Ls - y) / (2 * ee)) _ y :=
    (((hasDerivAt_id' _).const_mul Vs).div_const Ls).fun_add ((((hasDerivAt_id' _).const_mul rr).fun_mul ((hasDerivAt_id' _).const_sub Ls)).div_const (2 * ee))
  rw [hder.deriv]
  ring

/-- At length z·Vs/Es with z ≠ 1, the field-limited specific on-resistance in the fine-pitch limit equals R₀·z³/(2(z − 1)). -/
theorem fine_pitch_resistance_in_reduced_length (Vs ee Es mob z : ℝ) (hVs : 0 < Vs) (hee : 0 < ee) (hEs : 0 < Es) (hmob : 0 < mob)
    (hz : 0 < z) (hne : mob * (2 * ee * (Es * (z * Vs / Es) - Vs) / (z * Vs / Es) ^ 2) ≠ 0)
    (hne1 : 2 * (z - 1) ≠ 0) :
    z * Vs / Es / (mob * (2 * ee * (Es * (z * Vs / Es) - Vs) / (z * Vs / Es) ^ 2)) = Vs ^ 2 / (mob * ee * Es ^ 3) * z ^ 3 / (2 * (z - 1)) := by
  field_simp

/-- For positive z ≠ 1, the reduced fine-pitch resistance z³/(2(z − 1)) minus 27/8 equals (2z − 3)²(z + 3)/(8(z − 1)). -/
theorem reduced_resistance_minus_27_over_8_factorises (z : ℝ) (hz : 0 < z) (hne : 2 * (z - 1) ≠ 0) (hne1 : 8 * (z - 1) ≠ 0) :
    z ^ 3 / (2 * (z - 1)) - 27 / 8 = (2 * z - 3) ^ 2 * (z + 3) / (8 * (z - 1)) := by
  grind

/-- At length 3·Vs/(2·Es), the field-limited specific on-resistance in the fine-pitch limit is 27·Vs²/(8·mob·ee·Es³). -/
theorem fine_pitch_resistance_at_z_three_halves (Vs ee Es mob : ℝ) (hVs : 0 < Vs) (hee : 0 < ee) (hEs : 0 < Es) (hmob : 0 < mob)
    (hne : mob * (2 * ee * (Es * (3 * Vs / (2 * Es)) - Vs) / (3 * Vs / (2 * Es)) ^ 2) ≠ 0) :
    3 * Vs / (2 * Es) / (mob * (2 * ee * (Es * (3 * Vs / (2 * Es)) - Vs) / (3 * Vs / (2 * Es)) ^ 2)) = 27 * Vs ^ 2 / (8 * mob * ee * Es ^ 3) := by
  field_simp
  ring

/-- At length 3·Vs/(2·Es), the field-limited mean space-charge density in the fine-pitch limit is 4·ee·Es²/(9·Vs). -/
theorem fine_pitch_charge_density_at_z_three_halves (Vs ee Es : ℝ) (hVs : 0 < Vs) (hee : 0 < ee) (hEs : 0 < Es) :
    2 * ee * (Es * (3 * Vs / (2 * Es)) - Vs) / (3 * Vs / (2 * Es)) ^ 2 = 4 * ee * Es ^ 2 / (9 * Vs) := by
  field_simp
  ring

/-- The mean charge density rr divided by the equal-width mean permittivity (es + ei)/2 and multiplied by 1 + ei/es equals 2·rr/es. For equal widths this is the mesa's charge density over its permittivity. -/
theorem equal_width_mesa_source_term (es ei rr : ℝ) (hes : 0 < es) (hei : 0 < ei) (hrr : 0 < rr) :
    rr / ((es + ei) / 2) * (1 + ei / es) = 2 * rr / es := by
  field_simp

/-- For equal widths, the reduced field-limited resistance rl = z²(z + 2·lam)/(2(z − 1)) is the sum of the fine-pitch value z³/(2(z − 1)) and the correction lam·z²/(z − 1). -/
theorem finite_pitch_resistance_splits_into_limit_and_correction (lam z rl : ℝ) (hlam : 0 < lam) (hz : 0 < z) (hne : 2 * (z - 1) ≠ 0) (hne1 : z - 1 ≠ 0)
    (erl : rl = z ^ 2 * (z + 2 * lam) / (2 * (z - 1))) :
    rl = z ^ 3 / (2 * (z - 1)) + lam * z ^ 2 / (z - 1) := by
  subst erl
  field_simp

/-- At z = 3/2, the reduced field-limited resistance for equal widths equals 27/8 + 9·lam/2. -/
theorem finite_pitch_resistance_at_z_three_halves (lam : ℝ) (hlam : 0 < lam) :
    (3 / 2) ^ 2 * (3 / 2 + 2 * lam) / (2 * (3 / 2 - 1)) = 27 / 8 + 9 * lam / 2 := by
  ring

/-- At z = 2, the reduced field-limited resistance for equal widths equals 4 + 4·lam. -/
theorem finite_pitch_resistance_at_z_two (lam : ℝ) (hlam : 0 < lam) :
    2 ^ 2 * (2 + 2 * lam) / (2 * (2 - 1)) = 4 + 4 * lam := by
  ring

end SpecificOnResistanceOfADrift
